import Mathlib

/-!
# Mean time to failure under a periodic workload, compared with the averaged-vulnerability estimate

Uncorrected soft errors hit a system as a Poisson process of constant rate lam. Its workload alternates between a vulnerable phase of length Av, where an upset causes immediate failure, and an immune phase of length Bv, where upsets have no effect. Write L = Av + Bv for the period, a = Av/L for the averaged vulnerability factor (AVF), and x = lam·Av for the mean number of upsets per vulnerable phase.

Three expressions for the mean time to failure are taken as given: M₀ = 1/lam + Bv/(eˣ − 1) for a start at the beginning of a vulnerable phase; M_rand = (2 − a)/lam + Bv²/(2L·tanh(x/2)) for a uniformly random starting phase; and the estimate M_AVF = L/(lam·Av), which replaces the vulnerability by its average.

The variable y is x/2, and η = y/tanh y − 1, so that η·sinh y = y·cosh y − sinh y.
-/

open Real

namespace MeanTimeToFailureUnderA

/-- For a start at the beginning of a vulnerable phase, the ratio of the mean time to failure to the AVF estimate is M₀/M_AVF = a + (1 − a)·x/(eˣ − 1). -/
theorem mttf_from_vulnerable_start_over_avf_estimate (lam Av Bv : ℝ) (hlam : 0 < lam) (hAv : 0 < Av) (hBv : 0 < Bv)
    (hne : exp (lam * Av) - 1 ≠ 0) :
    (1 / lam + Bv / (exp (lam * Av) - 1)) / ((Av + Bv) / (lam * Av)) = Av / (Av + Bv) + (1 - Av / (Av + Bv)) * lam * Av / (exp (lam * Av) - 1) := by
  field_simp
  ring

/-- For y > 0, the derivative of y·cosh y − sinh y with respect to y is y·sinh y. -/
theorem deriv_y_cosh_sub_sinh_eq_y_sinh (y : ℝ) (hy : 0 < y) :
    deriv (fun y ↦ y * cosh y - sinh y) y = y * sinh y := by
  have hder : HasDerivAt (fun y ↦ y * cosh y - sinh y) _ y :=
    ((hasDerivAt_id' _).fun_mul (hasDerivAt_id' _).cosh).fun_sub (hasDerivAt_id' _).sinh
  rw [hder.deriv]
  ring

/-- For a uniformly random starting phase, the mean time to failure M_rand multiplied by lam·Av/L, the reciprocal of the AVF estimate, equals 1 + (Bv/L)²·η, where η = (x/2)/tanh(x/2) − 1. -/
theorem mttf_from_random_start_over_avf_estimate (lam Av Bv : ℝ) (hlam : 0 < lam) (hAv : 0 < Av) (hBv : 0 < Bv) :
    ((2 - Av / (Av + Bv)) / lam + Bv ^ 2 / (2 * (Av + Bv) * tanh (lam * Av / 2))) * lam * Av / (Av + Bv) = 1 + (Bv / (Av + Bv)) ^ 2 * (lam * Av / 2 / tanh (lam * Av / 2) - 1) := by
  field_simp
  ring

end MeanTimeToFailureUnderA
